import Mathlib

/-!
# Germanium partition between nickel germanosilicide and a Si–Ge alloy

Nickel germanosilicide Ni(Si₁₋ᵤGeᵤ) exchanges Si and Ge with the nickel-free alloy Si₁₋ₓGeₓ in a closed system at fixed pressure and absolute temperature T. Both phases are uniform ideal solutions; other phases and elastic and interface energies are excluded.

In the theorems, x is the alloy's germanium fraction. The equilibrium constant is q = exp(−ΔG/kT), where k is Boltzmann's constant and ΔG is the free energy of formation of NiGe minus that of NiSi, per formula unit. Among all Si and Ge atoms, y is the fraction that is germanium and f is the fraction in the germanosilicide.

Minimizing the Gibbs free energy gives the mass-action law u/(1 − u) = qx/(1 − x), so the germanosilicide's germanium fraction is u = qx/Z, with Z = 1 − x + qx. The theorems write u and Z out. The germanium balance is fu + (1 − f)x = y.
-/

open Real

namespace GermaniumPartitionBetweenNickelGermanosilicideAnd

/-- For u = qx/Z, the germanosilicide's Ge-to-Si ratio u/(1 − u) equals q times the alloy's ratio x/(1 − x), provided the denominators are nonzero. -/
theorem germanosilicide_fraction_satisfies_mass_action (x q : ℝ) (hx : 0 < x) (hq : 0 < q) (hne : 1 - q * x / (1 - x + q * x) ≠ 0)
    (hne1 : 1 - x + q * x ≠ 0) (hne2 : 1 - x ≠ 0) :
    q * x / (1 - x + q * x) / (1 - q * x / (1 - x + q * x)) = q * x / (1 - x) := by
  grind

/-- The alloy's germanium fraction x exceeds the germanosilicide's fraction u = qx/Z by the signed amount (1 − q)x(1 − x)/Z, for Z ≠ 0. -/
theorem germanium_fraction_difference_between_phases (x q : ℝ) (hx : 0 < x) (hq : 0 < q) (hne : 1 - x + q * x ≠ 0) :
    x - q * x / (1 - x + q * x) = (1 - q) * x * (1 - x) / (1 - x + q * x) := by
  grind

/-- At fixed q and for Z ≠ 0, the derivative of the germanosilicide's germanium fraction u = qx/Z with respect to the alloy's fraction x is q/Z². -/
theorem derivative_of_germanosilicide_fraction (x q : ℝ) (hx : 0 < x) (hq : 0 < q) (hne : 1 - x + q * x ≠ 0)
    (hne1 : (1 - x + q * x) ^ 2 ≠ 0) :
    deriv (fun x ↦ q * x / (1 - x + q * x)) x = q / (1 - x + q * x) ^ 2 := by
  have hder : HasDerivAt (fun x ↦ q * x / (1 - x + q * x)) _ x :=
    ((hasDerivAt_id' _).const_mul q).fun_div (((hasDerivAt_id' _).const_sub 1).fun_add ((hasDerivAt_id' _).const_mul q)) hne
  rw [hder.deriv]
  ring

/-- With u = qx/Z and Z ≠ 0, the residual y − fu − (1 − f)x of the germanium balance, multiplied by Z, equals (1 − f)(1 − q)x² − [1 + (1 − q)(y − f)]x + y. -/
theorem germanium_balance_residual_as_quadratic (x f y q : ℝ) (hx : 0 < x) (hf : 0 < f) (hy : 0 < y) (hq : 0 < q)
    (hne : 1 - x + q * x ≠ 0) :
    (1 - x + q * x) * (y - f * q * x / (1 - x + q * x) - (1 - f) * x) = (1 - f) * (1 - q) * x ^ 2 - (1 + (1 - q) * (y - f)) * x + y := by
  grind

/-- At x = 1, where the alloy is pure germanium, the quadratic from the germanium balance takes the value −q(1 − y). -/
theorem balance_quadratic_at_pure_germanium (f y q : ℝ) (hf : 0 < f) (hy : 0 < y) (hq : 0 < q) :
    (1 - f) * (1 - q) * 1 ^ 2 - (1 + (1 - q) * (y - f)) * 1 + y = (-q) * (1 - y) := by
  ring

end GermaniumPartitionBetweenNickelGermanosilicideAnd
